import Mathlib

/-!
# Trap-assisted Auger capture at a two-state acceptor

A semiconductor holds Ns identical, independent acceptors per volume; neutral ones capture electrons, negative ones holes. Electron and hole densities both equal the constant x; emission from the level is neglected. The total electron and hole capture coefficients are Cns = k1 + q1·x and Cps = k2 + q2·x (Ka and Kb as independent variables), with ordinary coefficients k1, k2 and Auger coefficients q1, q2, all positive constants. An acceptor is negative with probability Ft at time tt, F0 initially, fs in the steady state, and f0s in the steady state without Auger capture. The mismatch dds is (q1·k2 − q2·k1)/(k1+k2). The inverse lifetime (steady recombination rate per volume divided by x) is Ns·Ka·Kb/(Ka+Kb). Its slope against x is Bs, the trap-assisted Auger coefficient, at zero density, and Binfs at infinite density; their closed forms are hypotheses.
-/

open Real

namespace TrapAssistedAugerCaptureAtA

/-- The occupation Ft = fs + (F0 − fs)·exp(−(Cns + Cps)·x·tt), with fs = Cns/(Cns + Cps), satisfies the rate equation: its time derivative is the gain by electron capture, Cns·x·(1 − Ft), minus the loss by hole capture, Cps·x·Ft. -/
theorem exponential_relaxation_solves_occupation_rate_equation (x k1 k2 q1 q2 tt F0 Cns Cps fs Ft : ℝ) (hx : 0 < x) (hk1 : 0 < k1) (hk2 : 0 < k2)
    (hq1 : 0 < q1) (hq2 : 0 < q2) (htt : 0 < tt) (hF0 : 0 < F0) (eCns : Cns = k1 + q1 * x)
    (eCps : Cps = k2 + q2 * x) (efs : fs = Cns / (Cns + Cps))
    (eFt : Ft = fs + (F0 - fs) * exp ((-(Cns + Cps)) * x * tt)) :
    deriv (fun tt ↦ (k1 + q1 * x) / (k1 + q1 * x + (k2 + q2 * x)) + (F0 - (k1 + q1 * x) / (k1 + q1 * x + (k2 + q2 * x))) * exp ((-(k1 + q1 * x + (k2 + q2 * x))) * x * tt)) tt = Cns * x * (1 - Ft) - Cps * x * Ft := by
  subst eFt efs eCps eCns
  have hder : HasDerivAt (fun tt ↦ (k1 + q1 * x) / (k1 + q1 * x + (k2 + q2 * x)) + (F0 - (k1 + q1 * x) / (k1 + q1 * x + (k2 + q2 * x))) * exp ((-(k1 + q1 * x + (k2 + q2 * x))) * x * tt)) _ tt :=
    (((hasDerivAt_id' _).const_mul ((-(k1 + q1 * x + (k2 + q2 * x))) * x)).exp.const_mul (F0 - (k1 + q1 * x) / (k1 + q1 * x + (k2 + q2 * x)))).const_add ((k1 + q1 * x) / (k1 + q1 * x + (k2 + q2 * x)))
  rw [hder.deriv]
  field_simp
  ring

/-- The mismatch dds equals the electron Auger coefficient times the neutral fraction 1 − f0s, minus the hole Auger coefficient times the negative fraction f0s. -/
theorem mismatch_eq_difference_of_weighted_auger_coefficients (k1 k2 q1 q2 dds f0s : ℝ) (hk1 : 0 < k1) (hk2 : 0 < k2) (hq1 : 0 < q1) (hq2 : 0 < q2)
    (edds : dds = (q1 * k2 - q2 * k1) / (k1 + k2)) (ef0s : f0s = k1 / (k1 + k2)) :
    dds = (1 - f0s) * q1 - f0s * q2 := by
  subst ef0s edds
  field_simp
  ring

/-- The coefficient Bs = Ns·(q1·k2² + q2·k1²)/(k1 + k2)² equals the electron-capture term at frozen occupation, Ns·(1 − f0s)·q1, minus the correction Ns·f0s·dds. -/
theorem trap_auger_coefficient_electron_capture_form (k1 k2 q1 q2 Ns Bs dds f0s : ℝ) (hk1 : 0 < k1) (hk2 : 0 < k2) (hq1 : 0 < q1)
    (hq2 : 0 < q2) (hNs : 0 < Ns)
    (eBs : Bs = Ns * (q1 * k2 ^ 2 + q2 * k1 ^ 2) / (k1 + k2) ^ 2)
    (edds : dds = (q1 * k2 - q2 * k1) / (k1 + k2)) (ef0s : f0s = k1 / (k1 + k2)) :
    Bs = Ns * ((1 - f0s) * q1 - f0s * dds) := by
  subst ef0s edds eBs
  field_simp
  ring

/-- The coefficient Bs equals the hole-capture term at frozen occupation, Ns·f0s·q2, plus the correction Ns·(1 − f0s)·dds. -/
theorem trap_auger_coefficient_hole_capture_form (k1 k2 q1 q2 Ns Bs dds f0s : ℝ) (hk1 : 0 < k1) (hk2 : 0 < k2) (hq1 : 0 < q1)
    (hq2 : 0 < q2) (hNs : 0 < Ns)
    (eBs : Bs = Ns * (q1 * k2 ^ 2 + q2 * k1 ^ 2) / (k1 + k2) ^ 2)
    (edds : dds = (q1 * k2 - q2 * k1) / (k1 + k2)) (ef0s : f0s = k1 / (k1 + k2)) :
    Bs = Ns * (f0s * q2 + (1 - f0s) * dds) := by
  subst ef0s edds eBs
  field_simp
  ring

/-- The coefficient Bs is the acceptor density times the sum of the electron and hole Auger coefficients, weighted by the squares of the neutral fraction 1 − f0s and the negative fraction f0s, respectively. -/
theorem trap_auger_coefficient_weighted_by_squared_fractions (k1 k2 q1 q2 Ns Bs f0s : ℝ) (hk1 : 0 < k1) (hk2 : 0 < k2) (hq1 : 0 < q1) (hq2 : 0 < q2)
    (hNs : 0 < Ns) (eBs : Bs = Ns * (q1 * k2 ^ 2 + q2 * k1 ^ 2) / (k1 + k2) ^ 2)
    (ef0s : f0s = k1 / (k1 + k2)) :
    Bs = Ns * ((1 - f0s) ^ 2 * q1 + f0s ^ 2 * q2) := by
  subst ef0s eBs
  field_simp
  ring

/-- The coefficient Bs splits into a term in the sum of the Auger coefficients, Ns·f0s·(1 − f0s)·(q1 + q2), and a term in the mismatch, Ns·(1 − 2·f0s)·dds. -/
theorem trap_auger_coefficient_from_auger_sum_and_mismatch (k1 k2 q1 q2 Ns Bs dds f0s : ℝ) (hk1 : 0 < k1) (hk2 : 0 < k2) (hq1 : 0 < q1)
    (hq2 : 0 < q2) (hNs : 0 < Ns)
    (eBs : Bs = Ns * (q1 * k2 ^ 2 + q2 * k1 ^ 2) / (k1 + k2) ^ 2)
    (edds : dds = (q1 * k2 - q2 * k1) / (k1 + k2)) (ef0s : f0s = k1 / (k1 + k2)) :
    Bs = Ns * (f0s * (1 - f0s) * (q1 + q2) + (1 - 2 * f0s) * dds) := by
  subst ef0s edds eBs
  field_simp
  ring

/-- The initial slope Bs minus the high-density slope Binfs = Ns·q1·q2/(q1 + q2) equals Ns·dds²/(q1 + q2). -/
theorem initial_minus_limiting_slope_eq_mismatch_squared_term (k1 k2 q1 q2 Ns Binfs Bs dds : ℝ) (hk1 : 0 < k1) (hk2 : 0 < k2) (hq1 : 0 < q1)
    (hq2 : 0 < q2) (hNs : 0 < Ns) (eBinfs : Binfs = Ns * q1 * q2 / (q1 + q2))
    (eBs : Bs = Ns * (q1 * k2 ^ 2 + q2 * k1 ^ 2) / (k1 + k2) ^ 2)
    (edds : dds = (q1 * k2 - q2 * k1) / (k1 + k2)) :
    Bs - Binfs = Ns * dds ^ 2 / (q1 + q2) := by
  subst edds eBs eBinfs
  field_simp
  ring

/-- The derivative of the inverse lifetime with respect to the total electron capture coefficient Ka, at fixed Kb, is the acceptor density times the square of the steady neutral fraction 1 − Ka/(Ka + Kb). -/
theorem inverse_lifetime_deriv_wrt_electron_capture_coefficient (Ns Ka Kb : ℝ) (hNs : 0 < Ns) (hKa : 0 < Ka) (hKb : 0 < Kb) :
    deriv (fun Ka ↦ Ns * Ka * Kb / (Ka + Kb)) Ka = Ns * (1 - Ka / (Ka + Kb)) ^ 2 := by
  have hder : HasDerivAt (fun Ka ↦ Ns * Ka * Kb / (Ka + Kb)) _ Ka :=
    (((hasDerivAt_id' _).const_mul Ns).mul_const Kb).fun_div ((hasDerivAt_id' _).add_const Kb) (by positivity)
  rw [hder.deriv]
  field_simp
  ring

/-- The derivative of the inverse lifetime with respect to the total hole capture coefficient Kb, at fixed Ka, is the acceptor density times the square of the steady negative fraction Ka/(Ka + Kb). -/
theorem inverse_lifetime_deriv_wrt_hole_capture_coefficient (Ns Ka Kb : ℝ) (hNs : 0 < Ns) (hKa : 0 < Ka) (hKb : 0 < Kb) :
    deriv (fun Kb ↦ Ns * Ka * Kb / (Ka + Kb)) Kb = Ns * (Ka / (Ka + Kb)) ^ 2 := by
  have hder : HasDerivAt (fun Kb ↦ Ns * Ka * Kb / (Ka + Kb)) _ Kb :=
    ((hasDerivAt_id' _).const_mul (Ns * Ka)).fun_div ((hasDerivAt_id' _).const_add Ka) (by positivity)
  rw [hder.deriv]
  field_simp
  ring

end TrapAssistedAugerCaptureAtA
